import Mathlib

/-!
# Constraint counting in Ge–Sb–Te network glasses

A Ge–Sb–Te glass is modelled as a connected network of nn atoms and BB bonds. The atomic fractions are x (Ge), y (Sb) and 1 − x − y (Te), with coordinations 4, 3 and 2. Bond lengths and angles are constrained; torsions are free. An atom of coordination k carries k/2 stretching and 2k − 3 bending constraints, totalling 7, 9/2 and 2 for k = 4, 3 and 2, against three coordinates. Alternatively, each bond carries one torsion, and each of the BB − nn + 1 basic (independent) rings imposes six closure equations. With lam = x + y/2, there are nn·(1 + lam) bonds and 1 + nn·lam basic rings, and the mean coordination is r = 2 + 2·lam. In one variant, a fraction et of the Te atoms is threefold coordinated. The theorems are algebraic identities between these counts.
-/

open Real

namespace ConstraintCountingInGeSbTe

/-- The number of torsions minus the number of ring-closure equations equals the 3·nn coordinates minus six rigid motions, BB stretching constraints and 4·BB − 3·nn bending constraints. -/
theorem torsion_count_eq_cartesian_count (nn BB : ℝ) (hnn : 0 < nn) (hBB : 0 < BB) :
    BB - 6 * (BB - nn + 1) = 3 * nn - 6 - (BB + 4 * BB - 3 * nn) := by
  ring

/-- The nn·(1 + lam) torsions minus the 6·(1 + nn·lam) ring-closure equations equal nn·(6 − 5r/2) − 6, with mean coordination r = 2 + 2·lam. -/
theorem torsions_minus_closure_equations_from_mean_coordination (lam nn : ℝ) (hlam : 0 < lam) (hnn : 0 < nn) :
    nn * (1 + lam) - 6 * (1 + nn * lam) = nn * (6 - 5 * (2 + 2 * lam) / 2) - 6 := by
  ring

/-- For nn atoms at mean coordination r = 12/5 − 12/(5·nn), the excess of coordinates over constraints, nn·(6 − 5r/2), equals 6, the number of rigid motions. -/
theorem counts_balance_at_finite_size_coordination (nn : ℝ) (hnn : 0 < nn) :
    nn * (6 - 5 * (12 / 5 - 12 / (5 * nn)) / 2) = 6 := by
  field_simp
  ring

/-- If a fraction et of the Te atoms is threefold coordinated, the three coordinates per atom minus the constraints per atom equal 5/2 times the difference between 2/5 and 2x + y + et·(1 − x − y). -/
theorem coordinates_minus_constraints_with_threefold_te (x y et : ℝ) (hx : 0 < x) (hy : 0 < y) (het : 0 < et) :
    3 - (7 * x + 9 * y / 2 + (1 - x - y) * (2 * (1 - et) + 9 * et / 2)) = 5 / 2 * (2 / 5 - (2 * x + y + et * (1 - x - y))) := by
  ring

/-- If the bending constraint at Te is dropped, so that each Te atom carries one constraint, the three coordinates per atom minus the constraints per atom equal 2 − 6x − 7y/2. -/
theorem coordinates_minus_constraints_without_te_bending (x y : ℝ) (hx : 0 < x) (hy : 0 < y) :
    3 - (7 * x + 9 * y / 2 + (1 - x - y)) = 2 - 6 * x - 7 * y / 2 := by
  ring

end ConstraintCountingInGeSbTe
